import Mathlib

/-!
# Metal uptake by growing catalytic particles in an electroless bath

A closed electroless bath of fixed volume contains equal spherical catalytic particles. No new ones form and none merge. All metal leaving the solution deposits on them as a compact layer, at a constant rate per unit area until the metal runs out, so each radius grows at a constant speed.

The time since the start is tt. In the first theorem, uu is the growth speed of the radius, vv the deposit volume per mole of metal, and aa the initial particle radius. In the second, the initial radius is negligible, cc is the initial concentration of dissolved metal, and aa is the time at which the metal runs out; the concentration law applies up to that time. In the third, x is the particle radius divided by its final radius, and 1 − x³ is the fraction of metal still dissolved, again for a negligible initial radius.
-/

open Real

namespace MetalUptakeByGrowingCatalyticParticles

/-- The moles of metal deposited on one particle, whose radius at time tt is aa + uu·tt, increase at the rate 4π(aa + uu·tt)²·uu/vv. -/
theorem metal_uptake_rate_of_one_particle (uu vv tt aa : ℝ) (huu : 0 < uu) (hvv : 0 < vv) (htt : 0 < tt) (haa : 0 < aa) :
    deriv (fun tt ↦ 4 * π / (3 * vv) * ((aa + uu * tt) ^ 3 - aa ^ 3)) tt = 4 * π * (aa + uu * tt) ^ 2 * uu / vv := by
  have hder : HasDerivAt (fun tt ↦ 4 * π / (3 * vv) * ((aa + uu * tt) ^ 3 - aa ^ 3)) _ tt :=
    (((((hasDerivAt_id' _).const_mul uu).const_add aa).fun_pow 3).sub_const (aa ^ 3)).const_mul (4 * π / (3 * vv))
  rw [hder.deriv]
  ring

/-- If the concentration of dissolved metal follows cc·(1 − (tt/aa)³), it falls at the rate 3·cc·tt²/aa³. -/
theorem loss_rate_of_dissolved_metal (cc tt aa : ℝ) (hcc : 0 < cc) (htt : 0 < tt) (haa : 0 < aa) :
    -deriv (fun tt ↦ cc * (1 - (tt / aa) ^ 3)) tt = 3 * cc * tt ^ 2 / aa ^ 3 := by
  have hder : HasDerivAt (fun tt ↦ cc * (1 - (tt / aa) ^ 3)) _ tt :=
    ((((hasDerivAt_id' _).div_const aa).fun_pow 3).const_sub 1).const_mul cc
  rw [hder.deriv]
  ring

/-- The dissolved fraction 1 − x³ is the product of 1 − x and 1 + x + x². -/
theorem dissolved_fraction_factorization (x : ℝ) (hx : 0 < x) :
    1 - x ^ 3 = (1 - x) * (1 + x + x ^ 2) := by
  ring

end MetalUptakeByGrowingCatalyticParticles
